import Mathlib

/-!
# Growth enhancement in the openings of a masked GaAs wafer

A GaAs wafer carries a periodic mask. Arsenic is in excess, and a dilute gallium species limits growth. It diffuses steadily, without reacting in the gas, through a stagnant layer of thickness d with diffusivity D, and its concentration at the top of the layer is fixed. The openings consume it at a rate k·c per area, where c is the local surface concentration; the mask consumes nothing.

The symbols are y = kd/D, the open area fraction g, and s = (c_s − c_o)/c_s, where c_s is the mean surface concentration over the whole wafer and c_o the mean over the openings alone. The enhancement is the mean growth rate in the openings divided by the growth rate on a bare wafer with the same k, d, D and top concentration.
-/

open Real

namespace GrowthEnhancementInTheOpeningsOf

/-- The enhancement written with the relative concentration difference s equals (1 + y)/(β + g·y), where β = 1/(1 − s) is the ratio c_s/c_o. -/
theorem enhancement_in_terms_of_concentration_ratio (y g s : ℝ) (hy : 0 < y) (hg : 0 < g) (hs : 0 < s) (hne : 1 + g * y * (1 - s) ≠ 0)
    (hne1 : 1 / (1 - s) + g * y ≠ 0) (hne2 : 1 - s ≠ 0) :
    (1 + y) * (1 - s) / (1 + g * y * (1 - s)) = (1 + y) / (1 / (1 - s) + g * y) := by
  field_simp

/-- For s = 0, where the enhancement is (1 + y)/(1 + g·y), its relative shortfall from 1/g is (1 − g)/(1 + g·y). -/
theorem relative_shortfall_from_inverse_open_fraction (y g : ℝ) (hy : 0 < y) (hg : 0 < g) :
    1 - g * (1 + y) / (1 + g * y) = (1 - g) / (1 + g * y) := by
  field_simp
  ring

end GrowthEnhancementInTheOpeningsOf
